import Mathlib

/-!
# Silicon consumed by a nitride film: recession, thickness and surface rise

A uniform Si₃N₄ film grows on silicon, takes all its silicon from the crystal beneath it and covers the same area as the silicon it replaces. Its surface therefore rises above the original silicon level by the film thickness minus the recession, which is the depth of silicon consumed. Three readings with independent errors are available: y1 is the recession obtained from the nitrogen dose, y2 the film thickness and y3 the surface rise. Their variances (squared standard errors) are p, q and w, in this order, and tot is the sum of the three. A least-squares fit, with each squared deviation divided by the variance of its reading, gives the recession sg and the thickness xg. The closure mismatch is y2 − y1 − y3, and the recession ratio is recession divided by thickness.
-/

open Real

namespace SiliconConsumedByANitrideFilm

/-- When the recession ratio is computed as r = y1/(y1 + y3) from the recession and surface-rise readings, its derivative with respect to the recession reading y1 is r(1 − r)/y1. -/
theorem deriv_recession_ratio_from_dose_and_rise (y1 y3 : ℝ) (hy1 : 0 < y1) (hy3 : 0 < y3) :
    deriv (fun y1 ↦ y1 / (y1 + y3)) y1 = y1 / (y1 + y3) * (1 - y1 / (y1 + y3)) / y1 := by
  have hder : HasDerivAt (fun y1 ↦ y1 / (y1 + y3)) _ y1 :=
    (hasDerivAt_id' _).fun_div ((hasDerivAt_id' _).add_const y3) (by positivity)
  rw [hder.deriv]
  field_simp

/-- At the fitted recession and thickness, the sum of squared deviations, each divided by the variance of its reading, equals the square of the closure mismatch divided by the sum of the three variances. -/
theorem chi_square_at_fitted_values (p q w y1 y2 y3 tot sg xg : ℝ) (hp : 0 < p) (hq : 0 < q) (hw : 0 < w) (hy1 : 0 < y1)
    (hy2 : 0 < y2) (hy3 : 0 < y3) (etot : tot = p + q + w)
    (esg : sg = y1 + p * (y2 - y1 - y3) / tot) (exg : xg = y2 - q * (y2 - y1 - y3) / tot) :
    (y1 - sg) ^ 2 / p + (y2 - xg) ^ 2 / q + (y3 - xg + sg) ^ 2 / w = (y2 - y1 - y3) ^ 2 / tot := by
  subst exg esg etot
  field_simp
  ring

/-- With the variances and the other two readings held fixed, the derivative of the fitted recession ratio with respect to the recession reading y1 is (1 − p/tot − (sg/xg)·q/tot)/xg. -/
theorem deriv_fitted_ratio_wrt_recession_reading (p q w y1 y2 y3 tot sg xg : ℝ) (hp : 0 < p) (hq : 0 < q) (hw : 0 < w) (hy1 : 0 < y1)
    (hy2 : 0 < y2) (hy3 : 0 < y3) (hne : y2 - q * (y2 - y1 - y3) / (p + q + w) ≠ 0)
    (hne1 : xg ≠ 0) (etot : tot = p + q + w) (esg : sg = y1 + p * (y2 - y1 - y3) / tot)
    (exg : xg = y2 - q * (y2 - y1 - y3) / tot) :
    deriv (fun y1 ↦ (y1 + p * (y2 - y1 - y3) / (p + q + w)) / (y2 - q * (y2 - y1 - y3) / (p + q + w))) y1 = (1 - p / tot - sg / xg * q / tot) / xg := by
  subst exg esg etot
  have hder : HasDerivAt (fun y1 ↦ (y1 + p * (y2 - y1 - y3) / (p + q + w)) / (y2 - q * (y2 - y1 - y3) / (p + q + w))) _ y1 :=
    ((hasDerivAt_id' _).fun_add (((((hasDerivAt_id' _).const_sub y2).sub_const y3).const_mul p).div_const (p + q + w))).fun_div ((((((hasDerivAt_id' _).const_sub y2).sub_const y3).const_mul q).div_const (p + q + w)).const_sub y2) hne
  rw [hder.deriv]
  grind

/-- With the variances and the other two readings held fixed, the derivative of the fitted recession ratio with respect to the thickness reading y2 is (p/tot − (sg/xg)·(1 − q/tot))/xg. -/
theorem deriv_fitted_ratio_wrt_thickness_reading (p q w y1 y2 y3 tot sg xg : ℝ) (hp : 0 < p) (hq : 0 < q) (hw : 0 < w) (hy1 : 0 < y1)
    (hy2 : 0 < y2) (hy3 : 0 < y3) (hne : y2 - q * (y2 - y1 - y3) / (p + q + w) ≠ 0)
    (hne1 : xg ≠ 0) (etot : tot = p + q + w) (esg : sg = y1 + p * (y2 - y1 - y3) / tot)
    (exg : xg = y2 - q * (y2 - y1 - y3) / tot) :
    deriv (fun y2 ↦ (y1 + p * (y2 - y1 - y3) / (p + q + w)) / (y2 - q * (y2 - y1 - y3) / (p + q + w))) y2 = (p / tot - sg / xg * (1 - q / tot)) / xg := by
  subst exg esg etot
  have hder : HasDerivAt (fun y2 ↦ (y1 + p * (y2 - y1 - y3) / (p + q + w)) / (y2 - q * (y2 - y1 - y3) / (p + q + w))) _ y2 :=
    ((((((hasDerivAt_id' _).sub_const y1).sub_const y3).const_mul p).div_const (p + q + w)).const_add y1).fun_div ((hasDerivAt_id' _).fun_sub (((((hasDerivAt_id' _).sub_const y1).sub_const y3).const_mul q).div_const (p + q + w))) hne
  rw [hder.deriv]
  grind

/-- With the variances and the other two readings held fixed, the derivative of the fitted recession ratio with respect to the surface-rise reading y3 is −(p/tot + (sg/xg)·q/tot)/xg. -/
theorem deriv_fitted_ratio_wrt_rise_reading (p q w y1 y2 y3 tot sg xg : ℝ) (hp : 0 < p) (hq : 0 < q) (hw : 0 < w) (hy1 : 0 < y1)
    (hy2 : 0 < y2) (hy3 : 0 < y3) (hne : y2 - q * (y2 - y1 - y3) / (p + q + w) ≠ 0)
    (hne1 : xg ≠ 0) (etot : tot = p + q + w) (esg : sg = y1 + p * (y2 - y1 - y3) / tot)
    (exg : xg = y2 - q * (y2 - y1 - y3) / tot) :
    deriv (fun y3 ↦ (y1 + p * (y2 - y1 - y3) / (p + q + w)) / (y2 - q * (y2 - y1 - y3) / (p + q + w))) y3 = (-(p / tot + sg / xg * q / tot)) / xg := by
  subst exg esg etot
  have hder : HasDerivAt (fun y3 ↦ (y1 + p * (y2 - y1 - y3) / (p + q + w)) / (y2 - q * (y2 - y1 - y3) / (p + q + w))) _ y3 :=
    (((((hasDerivAt_id' _).const_sub (y2 - y1)).const_mul p).div_const (p + q + w)).const_add y1).fun_div (((((hasDerivAt_id' _).const_sub (y2 - y1)).const_mul q).div_const (p + q + w)).const_sub y2) hne
  rw [hder.deriv]
  grind

end SiliconConsumedByANitrideFilm
